import Mathlib

/-!
# Gibbs energy of a three-species ideal gas: chemical potential and curvature as a sum of squares

An ideal gas of three species is held at fixed temperature T and pressure P, with positive amounts n1, n2, n3 and total N = n1 + n2 + n3. Its Gibbs energy G satisfies G/(RT) = Σ ni·(ci + log(ni/N)), where R is the gas constant and log is the natural logarithm. The constants c1, c2, c3 are ci = μi°/(RT) + log(P/P°), with μi° the standard chemical potential of species i and P° the standard pressure.

Along a straight line of amounts ni + t·vi, the numbers v1, v2, v3 are the rates of change of the amounts with the parameter t, and V = v1 + v2 + v3. The symbol form denotes Σ vi²/ni − V²/N. This expression is the curvature d²G/dt² at t = 0 divided by RT, an identification not proved here.
-/

open Real

namespace GibbsEnergyOfAThreeSpecies

/-- The derivative of G/(RT) with respect to n1, at fixed n2 and n3, is c1 + log(n1/N), the chemical potential of species 1 divided by RT. -/
theorem gibbs_derivative_eq_reduced_chemical_potential (n1 n2 n3 c1 c2 c3 : ℝ) (hn1 : 0 < n1) (hn2 : 0 < n2) (hn3 : 0 < n3) :
    deriv (fun n1 ↦ n1 * (c1 + log (n1 / (n1 + n2 + n3))) + n2 * (c2 + log (n2 / (n1 + n2 + n3))) + n3 * (c3 + log (n3 / (n1 + n2 + n3)))) n1 = c1 + log (n1 / (n1 + n2 + n3)) := by
  have hder : HasDerivAt (fun n1 ↦ n1 * (c1 + log (n1 / (n1 + n2 + n3))) + n2 * (c2 + log (n2 / (n1 + n2 + n3))) + n3 * (c3 + log (n3 / (n1 + n2 + n3)))) _ n1 :=
    (((hasDerivAt_id' _).fun_mul ((((hasDerivAt_id' _).fun_div (((hasDerivAt_id' _).add_const n2).add_const n3) (by positivity)).log (by positivity)).const_add c1)).fun_add (((((hasDerivAt_const _ n2).fun_div (((hasDerivAt_id' _).add_const n2).add_const n3) (by positivity)).log (by positivity)).const_add c2).const_mul n2)).fun_add (((((hasDerivAt_const _ n3).fun_div (((hasDerivAt_id' _).add_const n2).add_const n3) (by positivity)).log (by positivity)).const_add c3).const_mul n3)
  rw [hder.deriv]
  field_simp
  ring

/-- For positive amounts of the three species, the expression Σ vi²/ni − V²/N equals the weighted sum of squares Σ ni·(vi/ni − V/N)². -/
theorem curvature_form_eq_weighted_sum_of_squares (n1 n2 n3 v1 v2 v3 form : ℝ) (hn1 : 0 < n1) (hn2 : 0 < n2) (hn3 : 0 < n3)
    (eform : form = v1 ^ 2 / n1 + v2 ^ 2 / n2 + v3 ^ 2 / n3 - (v1 + v2 + v3) ^ 2 / (n1 + n2 + n3)) :
    n1 * (v1 / n1 - (v1 + v2 + v3) / (n1 + n2 + n3)) ^ 2 + n2 * (v2 / n2 - (v1 + v2 + v3) / (n1 + n2 + n3)) ^ 2 + n3 * (v3 / n3 - (v1 + v2 + v3) / (n1 + n2 + n3)) ^ 2 = form := by
  subst eform
  field_simp
  ring

end GibbsEnergyOfAThreeSpecies
